import Mathlib

/-!
# Biaxial stress and elastic energy of a coherent cubic (001) layer

A cubic layer grows coherently on a rigid cubic substrate with its surface normal along [001]. The layer is laterally unbounded, uniformly strained and linearly elastic, and its surface is free of traction. Its elastic constants C₁₁ and C₁₂ are written c11 and c12. The misfit is es = (a_s − a_f)/a_f, where a_s and a_f are the lattice parameters of the substrate and the unstrained layer. The theorems take c11, c12 and es to be positive, so the layer is in tension.

Coherence fixes the in-plane strains ε₁₁ = ε₂₂ = es. The shear strains vanish, and the free-surface condition σ₃₃ = 0 gives the normal strain ε₃₃ = −2·c12·es/c11. These strains enter the theorems as premises, already substituted. Bs abbreviates c11 + 2·c12, and Ms = (c11 − c12)·Bs/c11 is the biaxial modulus for the (001) orientation.
-/

open Real

namespace BiaxialStressAndElasticEnergyOf

/-- With ε₁₁ = ε₂₂ = es and ε₃₃ = −2·c12·es/c11, the in-plane stress from Hooke's law, σ₁₁ = c11·ε₁₁ + c12·(ε₂₂ + ε₃₃), equals Ms·es. -/
theorem in_plane_stress_eq_biaxial_modulus_mul_misfit (c11 c12 es Bs Ms : ℝ) (hc11 : 0 < c11) (hc12 : 0 < c12) (hes : 0 < es)
    (eBs : Bs = c11 + 2 * c12) (eMs : Ms = (c11 - c12) * Bs / c11) :
    c11 * es + c12 * (es + (-2) * c12 * es / c11) = Ms * es := by
  subst eMs eBs
  field_simp
  ring

/-- With ε₁₁ = ε₂₂ = es and ε₃₃ = −2·c12·es/c11, the elastic energy per unit volume, c11·(ε₁₁² + ε₂₂² + ε₃₃²)/2 + c12·(ε₁₁ε₂₂ + ε₁₁ε₃₃ + ε₂₂ε₃₃), equals Ms·es². -/
theorem energy_density_eq_biaxial_modulus_mul_misfit_sq (c11 c12 es Bs Ms : ℝ) (hc11 : 0 < c11) (hc12 : 0 < c12) (hes : 0 < es)
    (eBs : Bs = c11 + 2 * c12) (eMs : Ms = (c11 - c12) * Bs / c11) :
    c11 * (2 * es ^ 2 + ((-2) * c12 * es / c11) ^ 2) / 2 + c12 * (es ^ 2 + 2 * es * ((-2) * c12 * es / c11)) = Ms * es ^ 2 := by
  subst eMs eBs
  field_simp
  ring

end BiaxialStressAndElasticEnergyOf
